import Mathlib

/-!
# Potentials and form factors for hydrogenic Slater integrals

Hydrogenic Slater integrals follow from potentials or form factors. Atomic units are used, with x=Zr (nuclear charge Z, radius r). With v the normalised reduced radial functions of x, the densities ρ are A=v(1s)², B=v(2s)², C=v(2p)², D=v(1s)v(2s), E=v(1s)v(2p). The multipole order k is 0, except k=1 for E and k=2 for suffix C2 (density C).

For each suffix, "in" is the inner integral ∫₀ˣtᵏρ(t)dt, "out" the outer integral ∫ₓ^∞t⁻ᵏ⁻¹ρ(t)dt, and "y" the potential function: x times the multipole potential's radial factor. T3, T4, T6 are the Taylor polynomials of eˣ of degrees 3, 4, 6.

Further, t is a second scaled radius, w the cosine of the angle between the electron positions, q the wave number conjugate to x, and s=1+q². The form factors fA, fB, fC are ∫₀^∞ρ(x)sin(qx)/(qx)dx.

The closed forms of these integrals are premises; the theorems verify algebra.
-/

open Real

namespace PotentialsAndFormFactorsForHydrogenic

/-- For the 1s density, the inner and outer integrals combine as inA + x·outA into the potential function 1 − (1 + x)·exp(−2x). -/
theorem monopole_potential_1s (x inA outA yA : ℝ) (hx : 0 < x)
    (einA : inA = 1 - (1 + 2 * x + 2 * x ^ 2) * exp ((-2) * x))
    (eoutA : outA = (1 + 2 * x) * exp ((-2) * x)) (eyA : yA = 1 - (1 + x) * exp ((-2) * x)) :
    inA + x * outA = yA := by
  subst eyA eoutA einA
  ring

/-- For the 2s density, the inner and outer integrals combine as inB + x·outB into the potential function 1 − (1 + 3x/4 + x²/4 + x³/8)·exp(−x). -/
theorem monopole_potential_2s (x inB outB yB : ℝ) (hx : 0 < x)
    (einB : inB = 1 - (1 + x + x ^ 2 / 2 + x ^ 4 / 8) * exp (-x))
    (eoutB : outB = (2 + 2 * x - x ^ 2 + x ^ 3) * exp (-x) / 8)
    (eyB : yB = 1 - (1 + 3 * x / 4 + x ^ 2 / 4 + x ^ 3 / 8) * exp (-x)) :
    inB + x * outB = yB := by
  subst eyB eoutB einB
  ring

/-- For the 2p density at order k = 0, the inner and outer integrals combine as inC + x·outC into the potential function 1 − (1 + 3x/4 + x²/4 + x³/24)·exp(−x). -/
theorem monopole_potential_2p (x T3 T4 inC outC yC : ℝ) (hx : 0 < x) (eT3 : T3 = 1 + x + x ^ 2 / 2 + x ^ 3 / 6)
    (eT4 : T4 = T3 + x ^ 4 / 24) (einC : inC = 1 - T4 * exp (-x))
    (eoutC : outC = T3 * exp (-x) / 4)
    (eyC : yC = 1 - (1 + 3 * x / 4 + x ^ 2 / 4 + x ^ 3 / 24) * exp (-x)) :
    inC + x * outC = yC := by
  subst eyC eoutC einC eT4 eT3
  ring

/-- For the 2p density at order k = 2, the inner and outer integrals combine as inC2/x² + x³·outC2 into the potential function (30/x²)·[1 − (T4 + x⁵/144)·exp(−x)]. -/
theorem quadrupole_potential_2p (x T3 T4 T6 inC2 outC2 yC2 : ℝ) (hx : 0 < x) (eT3 : T3 = 1 + x + x ^ 2 / 2 + x ^ 3 / 6)
    (eT4 : T4 = T3 + x ^ 4 / 24) (eT6 : T6 = T4 + x ^ 5 / 120 + x ^ 6 / 720)
    (einC2 : inC2 = 30 * (1 - T6 * exp (-x))) (eoutC2 : outC2 = (1 + x) * exp (-x) / 24)
    (eyC2 : yC2 = 30 / x ^ 2 * (1 - (T4 + x ^ 5 / 144) * exp (-x))) :
    inC2 / x ^ 2 + x ^ 3 * outC2 = yC2 := by
  subst eyC2 eoutC2 einC2 eT6 eT4 eT3
  field_simp
  ring

/-- For the 1s–2s overlap density, the inner and outer integrals combine as inD + x·outD into the potential function (2√2/27)·x·(2 + 3x)·exp(−3x/2). -/
theorem monopole_potential_1s2s_overlap (x inD outD yD : ℝ) (hx : 0 < x) (einD : inD = √2 / 3 * x ^ 3 * exp ((-3) * x / 2))
    (eoutD : outD = √2 / 27 * (4 + 6 * x - 9 * x ^ 2) * exp ((-3) * x / 2))
    (eyD : yD = 2 * √2 / 27 * x * (2 + 3 * x) * exp ((-3) * x / 2)) :
    inD + x * outD = yD := by
  subst eyD eoutD einD
  ring

/-- For the 1s–2p overlap density at order k = 1, the inner and outer integrals combine as inE/x + x²·outE into the potential function 256/(81√6·x)·[1 − (1 + 3x/2 + 9x²/8 + 27x³/64)·exp(−3x/2)]. -/
theorem dipole_potential_1s2p_overlap (x inE outE yE : ℝ) (hx : 0 < x)
    (einE : inE = 256 / (81 * √6) * (1 - (1 + 3 * x / 2 + (3 * x / 2) ^ 2 / 2 + (3 * x / 2) ^ 3 / 6 + (3 * x / 2) ^ 4 / 24) * exp ((-3) * x / 2)))
    (eoutE : outE = 2 / (9 * √6) * (2 + 3 * x) * exp ((-3) * x / 2))
    (eyE : yE = 256 / (81 * √6 * x) * (1 - (1 + 3 * x / 2 + 9 * x ^ 2 / 8 + 27 * x ^ 3 / 64) * exp ((-3) * x / 2))) :
    inE / x + x ^ 2 * outE = yE := by
  subst eyE eoutE einE
  field_simp
  ring

/-- The squared scaled distance x² + t² − 2xtw between two electrons equals the squared difference of their radii plus the angular term 2xt(1 − w). -/
theorem squared_electron_distance_radial_angular_split (x t w : ℝ) (hx : 0 < x) (ht : 0 < t) :
    x ^ 2 + t ^ 2 - 2 * x * t * w = (x - t) ^ 2 + 2 * x * t * (1 - w) := by
  ring

/-- The square of the numerator (1 − q²)(1 − 2q²) of the 2s form factor expands to 1 − 6q² + 13q⁴ − 12q⁶ + 4q⁸. -/
theorem form_factor_2s_squared_numerator_expansion (q : ℝ) (hq : 0 < q) :
    ((1 - q ^ 2) * (1 - 2 * q ^ 2)) ^ 2 = 1 - 6 * q ^ 2 + 13 * q ^ 4 - 12 * q ^ 6 + 4 * q ^ 8 := by
  ring

/-- The product of the 1s and 2s form factors equals 16(2 − s)(3 − 2s)/[s⁴(s + 3)²], with s = 1 + q². -/
theorem form_factor_product_1s_2s (q fA fB : ℝ) (hq : 0 < q) (efA : fA = 16 / (4 + q ^ 2) ^ 2)
    (efB : fB = (1 - q ^ 2) * (1 - 2 * q ^ 2) / (1 + q ^ 2) ^ 4) :
    fA * fB = 16 * (2 - (1 + q ^ 2)) * (3 - 2 * (1 + q ^ 2)) / ((1 + q ^ 2) ^ 4 * (1 + q ^ 2 + 3) ^ 2) := by
  subst efB efA
  field_simp
  ring

/-- The rational function 16(2 − s)(3 − 2s)/[s⁴(s + 3)²], the product of the 1s and 2s form factors, has the partial fraction expansion (16/81)·[54/s⁴ − 99/s³ + 78/s² − 41/s + 45/(s + 3)² + 41/(s + 3)]. -/
theorem partial_fractions_of_1s_2s_form_factor_product (s : ℝ) (hs : 0 < s) :
    16 * (2 - s) * (3 - 2 * s) / (s ^ 4 * (s + 3) ^ 2) = 16 / 81 * (54 / s ^ 4 - 99 / s ^ 3 + 78 / s ^ 2 - 41 / s + 45 / (s + 3) ^ 2 + 41 / (s + 3)) := by
  field_simp
  ring

/-- The product of the 1s form factor and the 2p monopole form factor equals 16(2 − s)/[s⁴(s + 3)²], with s = 1 + q². -/
theorem form_factor_product_1s_2p (q fA fC : ℝ) (hq : 0 < q) (efA : fA = 16 / (4 + q ^ 2) ^ 2)
    (efC : fC = (1 - q ^ 2) / (1 + q ^ 2) ^ 4) :
    fA * fC = 16 * (2 - (1 + q ^ 2)) / ((1 + q ^ 2) ^ 4 * (1 + q ^ 2 + 3) ^ 2) := by
  subst efC efA
  field_simp
  ring

/-- The rational function 16(2 − s)/[s⁴(s + 3)²], the product of the 1s and 2p monopole form factors, has the partial fraction expansion (16/243)·[54/s⁴ − 63/s³ + 36/s² − 17/s + 15/(s + 3)² + 17/(s + 3)]. -/
theorem partial_fractions_of_1s_2p_form_factor_product (s : ℝ) (hs : 0 < s) :
    16 * (2 - s) / (s ^ 4 * (s + 3) ^ 2) = 16 / 243 * (54 / s ^ 4 - 63 / s ^ 3 + 36 / s ^ 2 - 17 / s + 15 / (s + 3) ^ 2 + 17 / (s + 3)) := by
  field_simp
  ring

end PotentialsAndFormFactorsForHydrogenic
